import Mathlib

/-!
# Fock's cyclic condition and the spin of electrons in the lowest Landau level

2n electrons occupy L lowest-Landau-level orbitals on a sphere, at filling nu=2n/L and spin projection M; a=n+M are up, b=n−M down. Their spatial function Φ has pure spin S=M exactly when Fock's cyclic condition holds: Φ equals the sum of its exchanges of one down electron with each up electron. D is the product of coordinate differences within each spin group, J the product of all squared differences. For four electrons the coordinates, taken real, are z1, z2 (up) and z3, z4 (down), so D=(z1−z2)(z3−z4). Put σ=n(1−n/L) and t=1/n.

The following are taken as given. The state Dᵐ (odd m≥3, M=0) has L=m(n−1)+1 and ⟨S²⟩=σ. The equal-weight mixture of all states with projection M has ⟨S²⟩=M(M+1)+b(1−a/L). Among these states, the subspace obeying the condition makes up the fraction f=1−b(L−a)/((a+1)(L−b+1)).
-/

open Real

namespace FockSCyclicConditionAndThe

/-- For the largest spin S = n, the excess S(S+1) − M(M+1) equals (n−M)(n+M+1), that is, b(a+1). -/
theorem max_spin_excess_factorisation (n M : ℝ) (hn : 0 < n) (hM : 0 < M) :
    n * (n + 1) - M * (M + 1) = (n - M) * (n + M + 1) := by
  ring

/-- Written in t = 1/n, the expression for ⟨S²⟩/n of Dᵐ equals (m−1)(1−t)/(m−(m−1)t). -/
theorem scaled_mean_squared_spin_in_inverse_size (m t : ℝ) (hm : 0 < m) (ht : 0 < t) (hne : m * (1 / t - 1) + 1 ≠ 0)
    (hne1 : m - (m - 1) * t ≠ 0) :
    t * (m - 1) * (1 / t) * (1 / t - 1) / (m * (1 / t - 1) + 1) = (m - 1) * (1 - t) / (m - (m - 1) * t) := by
  field_simp
  ring

/-- At t = 0, the expression (m−1)(1−t)/(m−(m−1)t) for ⟨S²⟩/n of Dᵐ takes the value (m−1)/m. -/
theorem scaled_mean_squared_spin_leading_coefficient (m : ℝ) (hm : 0 < m) (hne : m - (m - 1) * 0 ≠ 0) :
    (m - 1) * (1 - 0) / (m - (m - 1) * 0) = (m - 1) / m := by
  ring

/-- The expression for ⟨S²⟩/n of Dᵐ has derivative −(m−1)/m² with respect to t at t = 0. -/
theorem scaled_mean_squared_spin_first_order_coefficient (m : ℝ) (hm : 0 < m) (hne : m - (m - 1) * 0 ≠ 0) :
    deriv (fun t ↦ (m - 1) * (1 - t) / (m - (m - 1) * t)) 0 = (-(m - 1)) / m ^ 2 := by
  have hder : HasDerivAt (fun t ↦ (m - 1) * (1 - t) / (m - (m - 1) * t)) _ 0 :=
    (((hasDerivAt_id' _).const_sub 1).const_mul (m - 1)).fun_div (((hasDerivAt_id' _).const_mul (m - 1)).const_sub m) (by positivity)
  rw [hder.deriv]
  ring

/-- The numerator of f over the denominator (a+1)(L−b+1), namely (a+1)(L−b+1) − b(L−a), equals (2M+1)(L+1). -/
theorem cyclic_fraction_numerator (n L M : ℝ) (hn : 0 < n) (hL : 0 < L) (hM : 0 < M) :
    (n + M + 1) * (L - n + M + 1) - (n - M) * (L - n - M) = (2 * M + 1) * (L + 1) := by
  ring

/-- The mean squared spin of the equal-weight mixture, M(M+1) + b(1−a/L), equals σ + (1+1/L)M². -/
theorem mean_squared_spin_of_mixture (n L M : ℝ) (hn : 0 < n) (hL : 0 < L) (hM : 0 < M) :
    M * (M + 1) + (n - M) * (1 - (n + M) / L) = n * (1 - n / L) + (1 + 1 / L) * M ^ 2 := by
  ring

/-- The reciprocal of the fraction f at M = 0, namely (n+1)(L−n+1)/(L+1), equals 1 + σL/(L+1). -/
theorem inverse_singlet_fraction (n L : ℝ) (hn : 0 < n) (hL : 0 < L) :
    (n + 1) * (L - n + 1) / (L + 1) = 1 + n * (1 - n / L) * L / (L + 1) := by
  field_simp
  ring

/-- At M = 0 and fixed filling nu, the product σf, written as a function of t = 1/n, has derivative −1/(1−nu/2) + nu/2 with respect to t at t = 0. -/
theorem scaled_singlet_fraction_first_order_coefficient (nu : ℝ) (hnu : 0 < nu) (hne : (1 + 0) * (2 / nu - 1 + 0) ≠ 0) (hne1 : 1 - nu / 2 ≠ 0) :
    deriv (fun t ↦ (1 - nu / 2) * (2 / nu + t) / ((1 + t) * (2 / nu - 1 + t))) 0 = (-1) / (1 - nu / 2) + nu / 2 := by
  have hder : HasDerivAt (fun t ↦ (1 - nu / 2) * (2 / nu + t) / ((1 + t) * (2 / nu - 1 + t))) _ 0 :=
    (((hasDerivAt_id' _).const_add (2 / nu)).const_mul (1 - nu / 2)).fun_div (((hasDerivAt_id' _).const_add 1).fun_mul ((hasDerivAt_id' _).const_add (2 / nu - 1))) (by positivity)
  rw [hder.deriv]
  grind

end FockSCyclicConditionAndThe
